import Mathlib

/-!
# Algebra of the London equation for three s electrons

Three clamped atoms a, b, c each carry one valence s electron; orbital overlap is neglected. J1, J2, J3 are the exchange integrals of the pairs ab, ac, bc, and Jbar is their mean; u1 = (3/2)(J1 − Jbar), and likewise u2, u3. Q is the sum of the pairs' Coulomb integrals, and ee = E − Q for an energy E. London's doublet energies are Q ∓ Δ, where Del2 = Δ² is half the sum of the squared differences of the exchange integrals.

The valence-bond structures A (bc singlet) and B (ab singlet) have overlap 1/2 from spin coupling. Their Hamiltonian elements are taken as given: H_AA = Q + u3, H_BB = Q + u1, H_AB = Q/2 − u2. In the orthonormal basis A, (2B − A)/√3, the matrix of H − Q has diagonal elements xx, −xx and off-diagonal element yy.
-/

open Real

namespace AlgebraOfTheLondonEquationFor

/-- The secular determinant of the two valence-bond structures, (u3 − ee)(u1 − ee) − (u2 + ee/2)², equals (3/4)(ee² − Δ²). -/
theorem secular_determinant_eq (J1 J2 J3 ee Del2 Jbar u1 u2 u3 : ℝ)
    (eDel2 : Del2 = ((J1 - J2) ^ 2 + (J2 - J3) ^ 2 + (J3 - J1) ^ 2) / 2)
    (eJbar : Jbar = (J1 + J2 + J3) / 3) (eu1 : u1 = 3 / 2 * (J1 - Jbar))
    (eu2 : u2 = 3 / 2 * (J2 - Jbar)) (eu3 : u3 = 3 / 2 * (J3 - Jbar)) :
    (u3 - ee) * (u1 - ee) - (u2 + ee / 2) ^ 2 = 3 / 4 * (ee ^ 2 - Del2) := by
  subst eu3 eu2 eu1 eJbar eDel2
  ring

/-- The scaled deviations of the exchange integrals from their mean satisfy u2² − u1·u3 = (u1² + u2² + u3²)/2. -/
theorem scaled_exchange_deviations_identity (J1 J2 J3 Jbar u1 u2 u3 : ℝ) (eJbar : Jbar = (J1 + J2 + J3) / 3)
    (eu1 : u1 = 3 / 2 * (J1 - Jbar)) (eu2 : u2 = 3 / 2 * (J2 - Jbar))
    (eu3 : u3 = 3 / 2 * (J3 - Jbar)) :
    u2 ^ 2 - u1 * u3 = (u1 ^ 2 + u2 ^ 2 + u3 ^ 2) / 2 := by
  subst eu3 eu2 eu1 eJbar
  ring

/-- Three halves of the sum of the squared deviations of the exchange integrals from their mean equals Δ². -/
theorem delta_sq_from_deviations_from_mean (J1 J2 J3 Del2 Jbar : ℝ)
    (eDel2 : Del2 = ((J1 - J2) ^ 2 + (J2 - J3) ^ 2 + (J3 - J1) ^ 2) / 2)
    (eJbar : Jbar = (J1 + J2 + J3) / 3) :
    3 / 2 * ((J1 - Jbar) ^ 2 + (J2 - Jbar) ^ 2 + (J3 - Jbar) ^ 2) = Del2 := by
  subst eJbar eDel2
  ring

/-- The matrix elements xx = J3 − (J1 + J2)/2 and yy = (√3/2)(J1 − J2) satisfy xx² + yy² = Δ². -/
theorem delta_sq_from_orthonormal_matrix_elements (J1 J2 J3 Del2 xx yy : ℝ)
    (eDel2 : Del2 = ((J1 - J2) ^ 2 + (J2 - J3) ^ 2 + (J3 - J1) ^ 2) / 2)
    (exx : xx = J3 - (J1 + J2) / 2) (eyy : yy = √3 / 2 * (J1 - J2)) :
    xx ^ 2 + yy ^ 2 = Del2 := by
  subst eyy exx eDel2
  field_simp
  rw [Real.sq_sqrt (by positivity)]
  ring

end AlgebraOfTheLondonEquationFor
